import Mathlib

/-!
# Contrast variation for a sphere with a displaced core

Identical, dilute, randomly oriented particles (number density n, volume V) scatter elastically in the first Born approximation. The solvent is uniform and neither enters nor changes them. Each is a sphere of radius sb containing a spherical core of radius sa, displaced by the distance sd. With core and shell scattering length densities ρ₁ and ρ₂, sk = (sa³/sb³)(ρ₁ − ρ₂). The contrast dr is the mean particle density minus the solvent density. At scattering vector magnitude q,

I(q)/(nV²) = sk²Φ(q·sa)² + (dr − sk)²Φ(q·sb)² + 2sk(dr − sk)Φ(q·sa)Φ(q·sb)·sin(q·sd)/(q·sd),

where Φ is the normalised amplitude of a uniform sphere. To second order, Φ(z) ≈ 1 − z²/10 and sin z/z ≈ 1 − z²/6. In the Stuhrmann relation for the squared radius of gyration, alps is the coefficient α of 1/dr. The theorems take sa, sb, sd, sk and dr positive.
-/

open Real

namespace ContrastVariationForASphereWith

/-- With Φ and sin z/z replaced by their second-order expansions and q set to 0, the core, whole-sphere and interference terms of I(q)/(nV²) add up to the squared contrast dr². -/
theorem forward_intensity_terms_sum_to_contrast_squared (sa sb sd sk dr : ℝ) (hsa : 0 < sa) (hsb : 0 < sb) (hsd : 0 < sd) (hsk : 0 < sk)
    (hdr : 0 < dr) :
    sk ^ 2 * (1 - (0 * sa) ^ 2 / 10) ^ 2 + (dr - sk) ^ 2 * (1 - (0 * sb) ^ 2 / 10) ^ 2 + 2 * sk * (dr - sk) * (1 - (0 * sa) ^ 2 / 10) * (1 - (0 * sb) ^ 2 / 10) * (1 - (0 * sd) ^ 2 / 6) = dr ^ 2 := by
  ring

/-- If the Stuhrmann coefficient is alps = sk·[sd² − (3/5)(sb² − sa²)], then the squared core radius is recovered as sa² = sb² + (5/3)(alps/sk − sd²). -/
theorem core_radius_squared_from_stuhrmann_alpha (sa sb sd sk alps : ℝ) (hsa : 0 < sa) (hsb : 0 < sb) (hsd : 0 < sd) (hsk : 0 < sk)
    (ealps : alps = sk * (sd ^ 2 - 3 * (sb ^ 2 - sa ^ 2) / 5)) :
    sb ^ 2 + 5 / 3 * (alps / sk - sd ^ 2) = sa ^ 2 := by
  subst ealps
  field_simp
  ring

end ContrastVariationForASphereWith
